import Mathlib

/-!
# Electromigration back stress in a two-cell model of a blocked copper line

A current pushes atoms with force f from cathode to anode along a copper line of length l, whose ends block atoms. The line is modelled as two rigidly confined cells, each of volume v, joined by one link of length l. Strains are small; b is the bulk modulus and w the atomic volume. Both cells start at hydrostatic stress q, positive in tension. Moving n atoms towards the anode makes the stresses q + b·w·n/v (cathode cell) and q − b·w·n/v (anode cell). A cell at stress σ stores elastic energy v·σ²/(2b).

With s the cathode stress minus the anode stress, the atomic flux is taken as d·(f·l − w·s)/(w·th·l), where d is the diffusivity and th the thermal energy kT. This gives the rate equation ds/dt = 4b·d·(f·l − w·s)/(th·l²). The symbol st denotes s at time t. All of b, w, v, n, q, f, l, d, th, t are positive.
-/

open Real

namespace ElectromigrationBackStressInATwo

/-- The derivative of the two cells' elastic energy with respect to the number n of moved atoms equals the atomic volume w times the stress difference 2b·w·n/v, independent of the initial stress q. -/
theorem elastic_energy_derivative_eq_atomic_volume_mul_stress_difference (b w v n q : ℝ) (hb : 0 < b) (hw : 0 < w) (hv : 0 < v) (hn : 0 < n) (hq : 0 < q) :
    deriv (fun n ↦ v * ((q + b * w * n / v) ^ 2 + (q - b * w * n / v) ^ 2) / (2 * b)) n = w * (2 * b * w * n / v) := by
  have hder : HasDerivAt (fun n ↦ v * ((q + b * w * n / v) ^ 2 + (q - b * w * n / v) ^ 2) / (2 * b)) _ n :=
    (((((((hasDerivAt_id' _).const_mul (b * w)).div_const v).const_add q).fun_pow 2).fun_add (((((hasDerivAt_id' _).const_mul (b * w)).div_const v).const_sub q).fun_pow 2)).const_mul v).div_const (2 * b)
  rw [hder.deriv]
  grind

/-- The stress difference st = (f·l/w)·(1 − exp(−4b·d·w·t/(th·l²))) satisfies the two-cell rate equation: its derivative with respect to time t equals 4b·d·(f·l − w·st)/(th·l²). -/
theorem exponential_stress_buildup_satisfies_rate_equation (b w f l d th t st : ℝ) (hb : 0 < b) (hw : 0 < w) (hf : 0 < f) (hl : 0 < l) (hd : 0 < d)
    (hth : 0 < th) (ht : 0 < t)
    (est : st = f * l / w * (1 - exp ((-4) * b * d * w * t / (th * l ^ 2)))) :
    deriv (fun t ↦ f * l / w * (1 - exp ((-4) * b * d * w * t / (th * l ^ 2)))) t = 4 * b * d / (th * l ^ 2) * (f * l - w * st) := by
  subst est
  have hder : HasDerivAt (fun t ↦ f * l / w * (1 - exp ((-4) * b * d * w * t / (th * l ^ 2)))) _ t :=
    ((((hasDerivAt_id' _).const_mul ((-4) * b * d * w)).div_const (th * l ^ 2)).exp.const_sub 1).const_mul (f * l / w)
  rw [hder.deriv]
  field_simp
  ring

end ElectromigrationBackStressInATwo
